import Mathlib

/-!
# Straight-line forms of a one-oscillator dielectric function

A crystal is driven below its gap by a weak, uniform, longitudinal electric field of angular frequency w. Its electronic response is modelled by one undamped oscillator with resonance frequency w0 and plasma frequency wp, so the macroscopic dielectric function is epsm = 1 + wp²/(w0² − w²). The ratio of the total to the external vector potential at the drive frequency is taken to be r = 1/epsm; the variable q stands for a value of this ratio. Readings of r are transformed to y = r/(1 − r) for fitting. If the external vector potential is mistaken for the total one, the apparent dielectric function is ε′ = 2 − r, so that 1/(ε′ − 1) = 1/(1 − r). The frequencies and q are positive, and all denominators are assumed nonzero.
-/

open Real

namespace StraightLineFormsOfAOne

/-- In the one-oscillator model, with r = 1/epsm, the transformed ratio r/(1 − r) equals (w0² − w²)/wp², a straight line in w². -/
theorem transformed_ratio_linear_in_frequency_squared (w w0 wp epsm : ℝ) (hw : 0 < w) (hw0 : 0 < w0) (hwp : 0 < wp) (hne : w0 ^ 2 - w ^ 2 ≠ 0)
    (hne1 : 1 - 1 / epsm ≠ 0) (hne2 : epsm ≠ 0)
    (eepsm : epsm = 1 + wp ^ 2 / (w0 ^ 2 - w ^ 2)) :
    1 / epsm / (1 - 1 / epsm) = (w0 ^ 2 - w ^ 2) / wp ^ 2 := by
  subst eepsm
  grind

/-- The derivative of the transformed ratio q/(1 − q) with respect to the vector-potential ratio q is 1/(1 − q)². -/
theorem derivative_of_transformed_ratio (q : ℝ) (hq : 0 < q) (hne : 1 - q ≠ 0) (hne1 : (1 - q) ^ 2 ≠ 0) :
    deriv (fun q ↦ q / (1 - q)) q = 1 / (1 - q) ^ 2 := by
  have hder : HasDerivAt (fun q ↦ q / (1 - q)) _ q :=
    (hasDerivAt_id' _).fun_div ((hasDerivAt_id' _).const_sub 1) hne
  rw [hder.deriv]
  ring

/-- In the one-oscillator model, with r = 1/epsm, the quantity 1/(1 − r) of the mistaken analysis equals (w0² + wp² − w²)/wp². This is the line for r/(1 − r) with w0² replaced by w0² + wp². -/
theorem mistaken_analysis_gives_line_with_shifted_resonance (w w0 wp epsm : ℝ) (hw : 0 < w) (hw0 : 0 < w0) (hwp : 0 < wp) (hne : w0 ^ 2 - w ^ 2 ≠ 0)
    (hne1 : 1 - 1 / epsm ≠ 0) (hne2 : epsm ≠ 0)
    (eepsm : epsm = 1 + wp ^ 2 / (w0 ^ 2 - w ^ 2)) :
    1 / (1 - 1 / epsm) = (w0 ^ 2 + wp ^ 2 - w ^ 2) / wp ^ 2 := by
  subst eepsm
  grind

end StraightLineFormsOfAOne
